import Mathlib

/-!
# Shifts of the energy zero and the reduced matrix element of two overlapping orbitals

Two real, normalised orbitals on atoms A and B have overlap ss > 0, diagonal Hamiltonian elements eA and eB, and off-diagonal element hAB. Their reduced element is β = hAB − ss·(eA + eB)/2. Adding a constant cc to the potential energy changes the Hamiltonian matrix H to H + cc·S, where S is the overlap matrix. The Wolfsberg–Helmholz rule sets hAB = Kk·ss·(eA + eB)/2, with Kk held fixed. When eA and eB rise by separate amounts cA and cB, hAB is taken to rise by ss·(w·cA + (1 − w)·cB), with a weight w.

For the levels E, write x = E − (eA + eB)/2, DD = (eA − eB)/2 and bb = β. The secular determinant det(H − E·S) is then (1 − ss²)·x² + 2·bb·ss·x − DD² − bb².
-/

open Real

namespace ShiftsOfTheEnergyZeroAnd

/-- The reduced element is unchanged when both diagonal elements rise by cc and the off-diagonal element rises by cc·ss. -/
theorem reduced_element_invariant_under_uniform_shift (cc eA eB hAB ss : ℝ) (hss : 0 < ss) :
    hAB + cc * ss - ss * (eA + cc + (eB + cc)) / 2 = hAB - ss * (eA + eB) / 2 := by
  ring

/-- Under the Wolfsberg–Helmholz rule with fixed Kk, raising both diagonal elements by cc changes the reduced element by (Kk − 1)·cc·ss. -/
theorem wolfsberg_helmholz_reduced_element_change_under_uniform_shift (cc eA eB Kk ss : ℝ) (hss : 0 < ss) :
    Kk * ss * (eA + cc + (eB + cc)) / 2 - ss * (eA + cc + (eB + cc)) / 2 - (Kk * ss * (eA + eB) / 2 - ss * (eA + eB) / 2) = (Kk - 1) * cc * ss := by
  ring

/-- If the diagonal elements rise by cA and cB and the off-diagonal element by ss·(w·cA + (1 − w)·cB), the reduced element changes by (w − 1/2)·ss·(cA − cB). -/
theorem reduced_element_change_under_weighted_atomic_shifts (eA eB hAB cA cB w ss : ℝ) (hss : 0 < ss) :
    hAB + ss * (w * cA + (1 - w) * cB) - ss * (eA + cA + eB + cB) / 2 - (hAB - ss * (eA + eB) / 2) = (w - 1 / 2) * ss * (cA - cB) := by
  ring

/-- For ss² ≠ 1, the secular polynomial (1 − ss²)·x² + 2·bb·ss·x − DD² − bb² equals (1 − ss²)·[(x + a·bb·ss)² − a·DD² − a²·bb²], where a = 1/(1 − ss²). -/
theorem secular_polynomial_completed_square (x bb DD ss : ℝ) (hss : 0 < ss) (hne : 1 - ss ^ 2 ≠ 0) (hne1 : (1 - ss ^ 2) ^ 2 ≠ 0) :
    (1 - ss ^ 2) * ((x + bb * ss / (1 - ss ^ 2)) ^ 2 - DD ^ 2 / (1 - ss ^ 2) - bb ^ 2 / (1 - ss ^ 2) ^ 2) = (1 - ss ^ 2) * x ^ 2 + 2 * bb * ss * x - DD ^ 2 - bb ^ 2 := by
  field_simp
  ring

end ShiftsOfTheEnergyZeroAnd
